import Mathlib

/-!
# Rayleigh branches of a ferroelectric hysteresis loop

A ferroelectric film in a uniform field has a linear response plus independent relays with states ±1, which switch up at a field u and down at a field d < u. Their Preisach weight has constant density a/2 over the triangle −E0 ≤ d < u ≤ E0. Here a > 0 is the Rayleigh coefficient, E0 > 0 the field amplitude, chi > 0 the reversible susceptibility (including ε₀), and x the instantaneous field. Prise and Pfall are the polarisations on the rising and falling branches. Field and polarisation are measured from the midpoint of the loop's tips.

The total relay weight is a·E0². Raising the field from −E0 to x switches relays covering an area (x + E0)²/2; lowering it from E0 to x switches an area (E0 − x)²/2. The resulting polarisations are taken as the hypotheses ePrise and ePfall, which the theorems rearrange algebraically.
-/

open Real

namespace RayleighBranchesOfAFerroelectricHysteresis

/-- The rising-branch polarisation chi·x − a·E0² + (a/2)(x + E0)² equals the Rayleigh form (chi + a·E0)·x − (a/2)(E0² − x²). -/
theorem rising_branch_has_rayleigh_form (a chi E0 x Prise : ℝ) (ha : 0 < a) (hchi : 0 < chi) (hE0 : 0 < E0)
    (ePrise : Prise = chi * x - a * E0 ^ 2 + a / 2 * (x + E0) ^ 2) :
    Prise = (chi + a * E0) * x - a / 2 * (E0 ^ 2 - x ^ 2) := by
  subst ePrise
  ring

/-- The falling-branch polarisation chi·x + a·E0² − (a/2)(E0 − x)² equals the Rayleigh form (chi + a·E0)·x + (a/2)(E0² − x²). -/
theorem falling_branch_has_rayleigh_form (a chi E0 x Pfall : ℝ) (ha : 0 < a) (hchi : 0 < chi) (hE0 : 0 < E0)
    (ePfall : Pfall = chi * x + a * E0 ^ 2 - a / 2 * (E0 - x) ^ 2) :
    Pfall = (chi + a * E0) * x + a / 2 * (E0 ^ 2 - x ^ 2) := by
  subst ePfall
  ring

end RayleighBranchesOfAFerroelectricHysteresis
